import Mathlib

/-!
# Vapour-pressure exponent in evaporative source cooling

A solid precursor at uniform temperature loses latent heat as a carrier gas removes its vapour, and in steady state a bath resupplies this heat through a fixed thermal conductance. The pick-up is proportional to the vapour pressure, which follows the Clausius–Clapeyron equation for an ideal vapour, constant latent heat and negligible solid volume.

Ls is the molar latent heat, Rs the gas constant, Ts the bath temperature and th the cooling, so the source is at Ts − th. The exponent Ls/Rs · (1/(Ts − th) − 1/Ts) is the logarithm of the vapour pressure at Ts divided by that at Ts − th.

In dimensionless form, x = Ls·th/(Rs·Ts²) is the cooling and q = Rs·Ts/Ls. The energy balance sets log x + x/(1 − q·x) equal to the logarithm of a constant load; q = 0 in this expression gives the linearised exponent.
-/

open Real

namespace VapourPressureExponentInEvaporativeSource

/-- The Clausius–Clapeyron exponent between the bath temperature and the source temperature equals the linear exponent Ls·th/(Rs·Ts²) divided by 1 − th/Ts. -/
theorem clausius_clapeyron_exponent_in_terms_of_cooling (Ls Rs Ts th : ℝ) (hLs : 0 < Ls) (hRs : 0 < Rs) (hTs : 0 < Ts) (hth : 0 < th)
    (hne : Ts - th ≠ 0) (hne1 : 1 - th / Ts ≠ 0) :
    Ls / Rs * (1 / (Ts - th) - 1 / Ts) = Ls / (Rs * Ts ^ 2) * th / (1 - th / Ts) := by
  field_simp
  ring

/-- The derivative of the Clausius–Clapeyron exponent with respect to the cooling, taken at zero cooling, is Ls/(Rs·Ts²). -/
theorem exponent_slope_at_zero_cooling (Ls Rs Ts : ℝ) (hLs : 0 < Ls) (hRs : 0 < Rs) (hTs : 0 < Ts) (hne : Ts - 0 ≠ 0) :
    deriv (fun th ↦ Ls / Rs * (1 / (Ts - th) - 1 / Ts)) 0 = Ls / (Rs * Ts ^ 2) := by
  have hder : HasDerivAt (fun th ↦ Ls / Rs * (1 / (Ts - th) - 1 / Ts)) _ 0 :=
    (((hasDerivAt_const _ 1).fun_div ((hasDerivAt_id' _).const_sub Ts) (by positivity)).sub_const (1 / Ts)).const_mul (Ls / Rs)
  rw [hder.deriv]
  ring

/-- For the logarithmic energy balance at q = 0, minus the derivative with respect to q divided by the derivative with respect to the dimensionless cooling x equals −x³/(1 + x). This ratio is the first-order coefficient in q of the change in x at constant load. -/
theorem first_order_cooling_shift_from_balance_derivatives (x : ℝ) (hx : 0 < x) (hne : deriv (fun x ↦ log x + x / (1 - 0 * x)) x ≠ 0)
    (hne1 : 1 - 0 * x ≠ 0) :
    (-deriv (fun q ↦ log x + x / (1 - q * x)) 0) / deriv (fun x ↦ log x + x / (1 - 0 * x)) x = (-x ^ 3) / (1 + x) := by
  have hder1 : HasDerivAt (fun q ↦ log x + x / (1 - q * x)) _ 0 :=
    ((hasDerivAt_const _ x).fun_div (((hasDerivAt_id' _).mul_const x).const_sub 1) (by positivity)).const_add (log x)
  have hder2 : HasDerivAt (fun x ↦ log x + x / (1 - 0 * x)) _ x :=
    ((hasDerivAt_id' _).log (by positivity)).fun_add ((hasDerivAt_id' _).fun_div (((hasDerivAt_id' _).const_mul 0).const_sub 1) hne1)
  rw [hder1.deriv, hder2.deriv]
  grind

end VapourPressureExponentInEvaporativeSource
